import Mathlib

/-!
# Oxide breakdown in a cell model: four-cell failure probability and sensitivities of the critical defect density

An oxide film of area A and thickness t is divided into cubic cells of edge a, stacked in columns through the thickness. Each cell is defective with probability lam, independently of the others. The film has broken down when at least one column consists entirely of defective cells. The four-cell film has two columns of two cells each.

The critical defect density is the mean number of defective cells per unit film area at which the breakdown probability reaches 1 − 1/e. For a film with many columns (A ≫ a²) it is approximated by (t/a³)·exp(−(a/t)·ln(A/a²)). This expression is taken as given, with A and t treated as continuous variables; log is the natural logarithm.
-/

open Real

namespace OxideBreakdownInACellModel

/-- For the four-cell film, the summed probability of the broken-down configurations with two, three and four defective cells equals one minus the probability (1 − lam²)² that both columns are incomplete. -/
theorem four_cell_breakdown_probability_eq_one_sub_survival (lam : ℝ) (hlam : 0 < lam) :
    2 * lam ^ 2 * (1 - lam) ^ 2 + 4 * lam ^ 3 * (1 - lam) + lam ^ 4 = 1 - (1 - lam ^ 2) ^ 2 := by
  ring

/-- The logarithmic derivative ∂ln/∂ln A of the many-column critical defect density, at fixed thickness and cell edge, is −a/t. -/
theorem area_sensitivity_of_critical_defect_density (A t a : ℝ) (hA : 0 < A) (ht : 0 < t) (ha : 0 < a) :
    A * deriv (fun A ↦ log (t / a ^ 3 * exp ((-(a / t)) * log (A / a ^ 2)))) A = (-a) / t := by
  have hder : HasDerivAt (fun A ↦ log (t / a ^ 3 * exp ((-(a / t)) * log (A / a ^ 2)))) _ A :=
    (((((hasDerivAt_id' _).div_const (a ^ 2)).log (by positivity)).const_mul (-(a / t))).exp.const_mul (t / a ^ 3)).log (by positivity)
  rw [hder.deriv]
  field_simp

/-- The logarithmic derivative ∂ln/∂ln t of the many-column critical defect density, at fixed area and cell edge, is 1 + (a/t)·ln(A/a²). -/
theorem thickness_sensitivity_of_critical_defect_density (A t a : ℝ) (hA : 0 < A) (ht : 0 < t) (ha : 0 < a) :
    t * deriv (fun t ↦ log (t / a ^ 3 * exp ((-(a / t)) * log (A / a ^ 2)))) t = 1 + a / t * log (A / a ^ 2) := by
  have hder : HasDerivAt (fun t ↦ log (t / a ^ 3 * exp ((-(a / t)) * log (A / a ^ 2)))) _ t :=
    (((hasDerivAt_id' _).div_const (a ^ 3)).fun_mul (((hasDerivAt_const _ a).fun_div (hasDerivAt_id' _) (by positivity)).fun_neg.mul_const (log (A / a ^ 2))).exp).log (by positivity)
  rw [hder.deriv]
  field_simp
  ring

end OxideBreakdownInACellModel
